import Mathlib

/-!
# Equivalent oxide thickness and nitrogen distribution in an oxynitride film

A planar, charge-free oxynitride film has relative permittivity p + q·y, linear in the nitrogen fraction y of its atoms; p is the nitrogen-free value and q the slope. The total atomic density is constant. The equivalent oxide thickness is a fixed reference permittivity times the integral of the reciprocal permittivity over depth; the reference factor is left out below.

In the tangent identity, k1 is the local permittivity and k2 that of the uniform film with the same thickness and nitrogen dose. In the two-slab theorem, each slab has thickness w, u and v are the initial nitrogen fractions, and dy is the fraction added to the first slab and removed from the second. In the film-thickness theorem, x is the film thickness and u the nitrogen dose per area divided by the atomic density, a length. In the chord identity, z is the local nitrogen fraction and v its upper limit.
-/

open Real

namespace EquivalentOxideThicknessAndNitrogenDistribution

/-- The reciprocal of the local permittivity k1, minus the tangent to the reciprocal function at the uniform-film permittivity k2, equals (k1 − k2)²/(k1·k2²). -/
theorem reciprocal_permittivity_sub_tangent (k1 k2 : ℝ) (hk1 : 0 < k1) (hk2 : 0 < k2) :
    1 / k1 - 1 / k2 + (k1 - k2) / k2 ^ 2 = (k1 - k2) ^ 2 / (k1 * k2 ^ 2) := by
  field_simp
  ring

/-- For two slabs of equal thickness w, the sum of thickness over permittivity has the derivative −w·q·(1/(p + q·u)² − 1/(p + q·v)²) with respect to the transferred nitrogen fraction dy, at dy = 0. -/
theorem deriv_two_slab_sum_nitrogen_transfer (p q u v w : ℝ) (hp : 0 < p) (hq : 0 < q) (hu : 0 < u) (hv : 0 < v) (hw : 0 < w)
    (hne : p + q * (u + 0) ≠ 0) (hne1 : p + q * (v - 0) ≠ 0) :
    deriv (fun dy ↦ w / (p + q * (u + dy)) + w / (p + q * (v - dy))) 0 = (-w) * q * (1 / (p + q * u) ^ 2 - 1 / (p + q * v) ^ 2) := by
  have hder : HasDerivAt (fun dy ↦ w / (p + q * (u + dy)) + w / (p + q * (v - dy))) _ 0 :=
    ((hasDerivAt_const _ w).fun_div ((((hasDerivAt_id' _).const_add u).const_mul q).const_add p) (by positivity)).fun_add ((hasDerivAt_const _ w).fun_div ((((hasDerivAt_id' _).const_sub v).const_mul q).const_add p) (by positivity))
  rw [hder.deriv]
  ring

/-- For a uniform film with a fixed nitrogen dose, the ratio of thickness to permittivity has the derivative (p + 2·q·u/x)/(p + q·u/x)² with respect to the film thickness x. -/
theorem deriv_uniform_film_thickness_fixed_dose (p q u x : ℝ) (hp : 0 < p) (hq : 0 < q) (hu : 0 < u) (hx : 0 < x) :
    deriv (fun x ↦ x / (p + q * u / x)) x = (p + 2 * q * u / x) / (p + q * u / x) ^ 2 := by
  have hder : HasDerivAt (fun x ↦ x / (p + q * u / x)) _ x :=
    (hasDerivAt_id' _).fun_div (((hasDerivAt_const _ (q * u)).fun_div (hasDerivAt_id' _) (by positivity)).const_add p) (by positivity)
  rw [hder.deriv]
  field_simp
  ring

/-- The chord of the reciprocal permittivity between nitrogen fractions 0 and v, taken at fraction z, minus the reciprocal permittivity at z equals q²·z·(v − z) divided by the product of the permittivities at fractions 0, v and z. -/
theorem chord_sub_reciprocal_permittivity (p q z v : ℝ) (hp : 0 < p) (hq : 0 < q) (hz : 0 < z) (hv : 0 < v) :
    (1 - z / v) / p + z / v / (p + q * v) - 1 / (p + q * z) = q ^ 2 * z * (v - z) / (p * (p + q * v) * (p + q * z)) := by
  field_simp
  ring

end EquivalentOxideThicknessAndNitrogenDistribution
